import Mathlib

/-!
# Solvent diffusion through a perforated carrier: concentration, supply and temperature sensitivity

A wafer is bonded to a perforated glass carrier by a soluble adhesive layer of thickness hs. Solvent enters through a flushed hole of radius a, where its concentration is held at cs, and diffuses radially with constant coefficient Ds through the cleared gap, also of thickness hs. The dissolution front, at radius r, consumes all arriving solvent. Diffusion is taken as quasi-steady, so the concentration at radius rho is cs·log(r/rho)/log(r/a), with log the natural logarithm.

The release time is inversely proportional to the diffusion coefficient, which is assumed to follow the Arrhenius law Ds ∝ exp(−Es/Ts). Here Ts is the absolute temperature and Es is the activation energy divided by the Boltzmann constant. With the geometry and the ratio of cs to the solvent needed per unit adhesive volume fixed, the release time is proportional to exp(Es/Ts).
-/

open Real

namespace SolventDiffusionThroughAPerforatedCarrier

/-- At the rim of the hole, rho = a, the logarithmic concentration profile takes the value cs, provided log(r/a) ≠ 0. -/
theorem concentration_at_hole_rim (r a cs : ℝ) (hr : 0 < r) (ha : 0 < a) (hcs : 0 < cs) (hne : log (r / a) ≠ 0) :
    cs * log (r / a) / log (r / a) = cs := by
  field_simp

/-- For the logarithmic profile, the outward solvent flow through a cylinder of radius rho, given by Fick's law as −2π·rho·hs·Ds times the derivative of the concentration with respect to rho, equals 2π·hs·Ds·cs/log(r/a). This value does not depend on rho. -/
theorem outward_solvent_supply_independent_of_radius (r rho a Ds cs hs : ℝ) (hr : 0 < r) (hrho : 0 < rho) (ha : 0 < a) (hDs : 0 < Ds)
    (hcs : 0 < cs) (hhs : 0 < hs) (hne : log (r / a) ≠ 0) :
    (-2) * π * rho * hs * Ds * deriv (fun rho ↦ cs * log (r / rho) / log (r / a)) rho = 2 * π * hs * Ds * cs / log (r / a) := by
  have hder : HasDerivAt (fun rho ↦ cs * log (r / rho) / log (r / a)) _ rho :=
    ((((hasDerivAt_const _ r).fun_div (hasDerivAt_id' _) (by positivity)).log (by positivity)).const_mul cs).div_const (log (r / a))
  rw [hder.deriv]
  field_simp
  ring

/-- The logarithmic sensitivity of the factor exp(Es/Ts) to temperature, that is, Ts times its derivative with respect to Ts divided by the factor itself, equals −Es/Ts. -/
theorem temperature_sensitivity_of_inverse_arrhenius_factor (Ts Es : ℝ) (hTs : 0 < Ts) (hEs : 0 < Es) :
    Ts * deriv (fun Ts ↦ exp (Es / Ts)) Ts / exp (Es / Ts) = (-Es) / Ts := by
  have hder : HasDerivAt (fun Ts ↦ exp (Es / Ts)) _ Ts :=
    ((hasDerivAt_const _ Es).fun_div (hasDerivAt_id' _) (by positivity)).exp
  rw [hder.deriv]
  field_simp
  ring

end SolventDiffusionThroughAPerforatedCarrier
